import Mathlib

/-!
# Levels and anharmonicity of an N-fold hindered rotor at high barrier

A rotor with angle φ has the Hamiltonian H = Fp² + (V/2)(1 − cos Nφ), with p = −i d/dφ. Here F > 0 is the kinetic energy coefficient, V > 0 the barrier height, N > 0 the number of wells and v the level number; the theorems treat N and v as real numbers. For V ≫ F each well is nearly harmonic, with energy quantum Om = N√(FV). Rescaling φ = λx, with lam2 = λ² = 2F/Om, gives the small parameter gg = N²·lam2 and H/Om = −½d²/dx² + x²/2 − gg·x⁴/24 + …. Ev denotes the two-term approximation to the level energy, measured from the potential minimum: Ev = N√(FV)(v + ½) − (N²F/16)(2v² + 2v + 1). The oscillator matrix elements of x² and first-order perturbation theory are taken as given; the theorems verify algebraic steps.
-/

open Real

namespace LevelsAndAnharmonicityOfAnN

/-- The prefactor V/(2·Om) of the potential term 1 − cos Nφ in H/Om equals 1/gg. -/
theorem scaled_potential_prefactor_eq_inverse_expansion_parameter (F V N Om lam2 gg : ℝ) (hF : 0 < F) (hV : 0 < V) (hN : 0 < N) (eOm : Om = N * √(F * V))
    (elam2 : lam2 = 2 * F / Om) (egg : gg = N ^ 2 * lam2) :
    V / (2 * Om) = 1 / gg := by
  subst egg elam2 eOm
  grind

/-- The sum [v(v − 1) + (2v + 1)² + (v + 1)(v + 2)]/4, which represents ⟨x⁴⟩ in oscillator state v as the squared norm of x²|v⟩, equals (3/4)(2v² + 2v + 1). -/
theorem quartic_average_sum_closed_form (v : ℝ) :
    (v * (v - 1) + (2 * v + 1) ^ 2 + (v + 1) * (v + 2)) / 4 = 3 * (2 * v ^ 2 + 2 * v + 1) / 4 := by
  ring

/-- The harmonic energy Om·(v + ½) plus the first-order quartic shift −Om·gg·(2v² + 2v + 1)/32 equals the two-term level energy Ev. -/
theorem harmonic_energy_plus_quartic_shift_eq_two_term_level (F V N v Ev Om lam2 gg : ℝ) (hF : 0 < F) (hV : 0 < V) (hN : 0 < N)
    (eEv : Ev = N * √(F * V) * (v + 1 / 2) - N ^ 2 * F / 16 * (2 * v ^ 2 + 2 * v + 1))
    (eOm : Om = N * √(F * V)) (elam2 : lam2 = 2 * F / Om) (egg : gg = N ^ 2 * lam2) :
    Om * (v + 1 / 2) - Om * gg * (2 * v ^ 2 + 2 * v + 1) / 32 = Ev := by
  subst egg elam2 eOm eEv
  field_simp
  ring

/-- The anharmonicity of the two-term level energies, the second difference E(v + 2) − 2E(v + 1) + E(v), equals −N²F/4, independent of the level number v and the barrier height V. -/
theorem second_difference_of_two_term_levels (F V N v Ev : ℝ) (hF : 0 < F) (hV : 0 < V) (hN : 0 < N)
    (eEv : Ev = N * √(F * V) * (v + 1 / 2) - N ^ 2 * F / 16 * (2 * v ^ 2 + 2 * v + 1)) :
    N * √(F * V) * (v + 2 + 1 / 2) - N ^ 2 * F / 16 * (2 * (v + 2) ^ 2 + 2 * (v + 2) + 1) - 2 * (N * √(F * V) * (v + 1 + 1 / 2) - N ^ 2 * F / 16 * (2 * (v + 1) ^ 2 + 2 * (v + 1) + 1)) + Ev = (-N ^ 2) * F / 4 := by
  subst eEv
  ring

end LevelsAndAnharmonicityOfAnN
